import Mathlib

/-!
# Oxygen diffusion to a reacting copper surface

A copper pad joined to a cobalt plug is wetted by an aerated rinse. Dissolved oxygen diffuses through a liquid layer to the copper and is reduced there. The premises are a steady state, no oxygen consumption inside the layer, Fick's law with a constant diffusion coefficient, and a surface reaction of first order in oxygen.

x is the height above the copper surface, w the thickness of the layer, D the diffusion coefficient of oxygen, and C the oxygen concentration at the outer edge of the layer. k is the rate constant of the surface reaction: the copper consumes oxygen at the rate k·u(0) per area, where u(x) is the oxygen concentration at height x. The concentration profile is u(x) = C·(1/k + x/D)/(1/k + w/D). The flux D·du/dx is counted positive towards the copper.
-/

open Real

namespace OxygenDiffusionToAReactingCopper

/-- For the given concentration profile, the diffusive oxygen flux towards the copper at any height x > 0 equals the rate per area at which the copper surface consumes oxygen. -/
theorem diffusive_flux_eq_surface_consumption (x D w C k : ℝ) (hx : 0 < x) (hD : 0 < D) (hw : 0 < w) (hC : 0 < C) (hk : 0 < k) :
    D * deriv (fun x ↦ C * (1 / k + x / D) / (1 / k + w / D)) x = k * (C * (1 / k + 0 / D) / (1 / k + w / D)) := by
  have hder : HasDerivAt (fun x ↦ C * (1 / k + x / D) / (1 / k + w / D)) _ x :=
    ((((hasDerivAt_id' _).div_const D).const_add (1 / k)).const_mul C).div_const (1 / k + w / D)
  rw [hder.deriv]
  field_simp
  ring

/-- At the outer edge of the layer, x = w, the concentration profile takes the value C. -/
theorem concentration_at_outer_edge (D w C k : ℝ) (hD : 0 < D) (hw : 0 < w) (hC : 0 < C) (hk : 0 < k) :
    C * (1 / k + w / D) / (1 / k + w / D) = C := by
  field_simp

end OxygenDiffusionToAReactingCopper
